import Mathlib

/-!
# Elastic strains in a stretched plate and a bent wire of a cubic crystal

A plate and a wire consist of a homogeneous cubic crystal with elastic constants c11 and c12, both positive. Linear elasticity holds, the axes x, y, z lie along the cube axes, and surface effects are not included.

The plate is normal to z and has axial strain ex along x and normal strain ez along z. Its strain along y and its shear strains are zero. Its elastic energy per volume is c11·ex²/2 + c12·ex·ez + c11·ez²/2.

The wire has its axis along x and is bent with curvature k, positive when the side z > 0 is stretched. The coordinates y and z are measured from the centre of its section. Its displacements are u_x = k·x·z, u_y = −nu·k·y·z and u_z = −k·(x² + nu·(z² − y²))/2, where nu = c12/(c11 + c12) is Poisson's ratio for uniaxial stress along a cube axis.
-/

open Real

namespace ElasticStrainsInAStretchedPlate

/-- The derivative of the plate's energy density with respect to the normal strain ez, which is the normal stress, is zero at ez = −(c12/c11)·ex. -/
theorem plate_normal_stress_eq_zero (c11 c12 ex : ℝ) (hc11 : 0 < c11) (hc12 : 0 < c12) :
    deriv (fun ez ↦ c11 * ex ^ 2 / 2 + c12 * ex * ez + c11 * ez ^ 2 / 2) ((-c12) / c11 * ex) = 0 := by
  have hder : HasDerivAt (fun ez ↦ c11 * ex ^ 2 / 2 + c12 * ex * ez + c11 * ez ^ 2 / 2) _ ((-c12) / c11 * ex) :=
    (((hasDerivAt_id' _).const_mul (c12 * ex)).const_add (c11 * ex ^ 2 / 2)).fun_add ((((hasDerivAt_id' _).fun_pow 2).const_mul c11).div_const 2)
  rw [hder.deriv]
  grind

/-- With the normal strain −(c12/c11)·ex, the plate's energy density is half the modulus c11 − c12²/c11 times the square of the axial strain ex. -/
theorem plate_energy_density_eq_half_modulus_mul_strain_sq (c11 c12 ex : ℝ) (hc11 : 0 < c11) (hc12 : 0 < c12) :
    c11 * ex ^ 2 / 2 + c12 * ex * ((-c12) / c11 * ex) + c11 * ((-c12) / c11 * ex) ^ 2 / 2 = (c11 - c12 ^ 2 / c11) * ex ^ 2 / 2 := by
  field_simp
  ring

/-- In the bent wire, the strain along z, which is the derivative of u_z with respect to z, equals −nu·k·z. -/
theorem bent_wire_transverse_strain_zz (c11 c12 k z x y nu : ℝ) (hc11 : 0 < c11) (hc12 : 0 < c12) (enu : nu = c12 / (c11 + c12)) :
    deriv (fun z ↦ (-k) * (x ^ 2 + c12 / (c11 + c12) * (z ^ 2 - y ^ 2)) / 2) z = (-nu) * k * z := by
  subst enu
  have hder : HasDerivAt (fun z ↦ (-k) * (x ^ 2 + c12 / (c11 + c12) * (z ^ 2 - y ^ 2)) / 2) _ z :=
    ((((((hasDerivAt_id' _).fun_pow 2).sub_const (y ^ 2)).const_mul (c12 / (c11 + c12))).const_add (x ^ 2)).const_mul (-k)).div_const 2
  rw [hder.deriv]
  ring

/-- The displacements of the bent wire give no shear in the xz plane: the derivative of u_x with respect to z and that of u_z with respect to x add up to zero. -/
theorem bent_wire_shear_xz_eq_zero (c11 c12 k z x y : ℝ) (hc11 : 0 < c11) (hc12 : 0 < c12) :
    deriv (fun z ↦ k * x * z) z + deriv (fun x ↦ (-k) * (x ^ 2 + c12 / (c11 + c12) * (z ^ 2 - y ^ 2)) / 2) x = 0 := by
  have hder1 : HasDerivAt (fun z ↦ k * x * z) _ z :=
    (hasDerivAt_id' _).const_mul (k * x)
  have hder2 : HasDerivAt (fun x ↦ (-k) * (x ^ 2 + c12 / (c11 + c12) * (z ^ 2 - y ^ 2)) / 2) _ x :=
    ((((hasDerivAt_id' _).fun_pow 2).add_const (c12 / (c11 + c12) * (z ^ 2 - y ^ 2))).const_mul (-k)).div_const 2
  rw [hder1.deriv, hder2.deriv]
  ring

/-- The displacements of the bent wire give no shear in the yz plane: the derivative of u_y with respect to z and that of u_z with respect to y add up to zero. -/
theorem bent_wire_shear_yz_eq_zero (c11 c12 k z x y : ℝ) (hc11 : 0 < c11) (hc12 : 0 < c12) :
    deriv (fun z ↦ (-(c12 / (c11 + c12))) * k * y * z) z + deriv (fun y ↦ (-k) * (x ^ 2 + c12 / (c11 + c12) * (z ^ 2 - y ^ 2)) / 2) y = 0 := by
  have hder1 : HasDerivAt (fun z ↦ (-(c12 / (c11 + c12))) * k * y * z) _ z :=
    (hasDerivAt_id' _).const_mul ((-(c12 / (c11 + c12))) * k * y)
  have hder2 : HasDerivAt (fun y ↦ (-k) * (x ^ 2 + c12 / (c11 + c12) * (z ^ 2 - y ^ 2)) / 2) _ y :=
    ((((((hasDerivAt_id' _).fun_pow 2).const_sub (z ^ 2)).const_mul (c12 / (c11 + c12))).const_add (x ^ 2)).const_mul (-k)).div_const 2
  rw [hder1.deriv, hder2.deriv]
  ring

end ElasticStrainsInAStretchedPlate
